import Mathlib

/-!
# Resistance of a conical through-silicon via: slice model and trial current

A conical through-silicon via of length L and uniform resistivity rho has radius a = a1 + k·z at axial position z, with wall slope k and end radii a1 and a2 = a1 + k·L; r is the distance from the axis. The metal is ohmic, the current steady, the wall insulated, and the end faces are equipotentials at U (z = 0) and 0 (z = L). Ic is the total current through a cross-section. The slice model approximates the current density as axial and uniform over each section, Ic/(π·a²). Its resistance is R₀ = rho·L/(π·a1·a2) and its potential is V₀ = U·(1 − a2·z/(L·a)). The trial current density G keeps this axial component, G_z = Ic/(π·a²), and adds the radial component G_r = k·Ic·r/(π·a³). The theorems are algebra and calculus steps with these expressions.
-/

open Real

namespace ResistanceOfAConicalThroughSilicon

/-- The slice-model potential satisfies −dV₀/dz = rho·I₀/(π·a²), where I₀ = U·π·a1·a2/(rho·L) is the current U/R₀. -/
theorem slice_potential_satisfies_ohms_law (z a1 L k rho U : ℝ) (hz : 0 < z) (ha1 : 0 < a1) (hL : 0 < L) (hk : 0 < k)
    (hrho : 0 < rho) (hU : 0 < U) :
    -deriv (fun z ↦ U * (1 - (a1 + k * L) * z / (L * (a1 + k * z)))) z = rho * (U * π * a1 * (a1 + k * L) / (rho * L)) / (π * (a1 + k * z) ^ 2) := by
  have hder : HasDerivAt (fun z ↦ U * (1 - (a1 + k * L) * z / (L * (a1 + k * z)))) _ z :=
    ((((hasDerivAt_id' _).const_mul (a1 + k * L)).fun_div ((((hasDerivAt_id' _).const_mul k).const_add a1).const_mul L) (by positivity)).const_sub 1).const_mul U
  rw [hder.deriv]
  field_simp
  ring

/-- The z derivative of the axial current density Ic/(π·a²), which is its divergence in the slice model, equals −2·k·Ic/(π·a³). -/
theorem slice_current_density_divergence (z a1 k Ic : ℝ) (hz : 0 < z) (ha1 : 0 < a1) (hk : 0 < k) (hIc : 0 < Ic) :
    deriv (fun z ↦ Ic / (π * (a1 + k * z) ^ 2)) z = (-2) * k * Ic / (π * (a1 + k * z) ^ 3) := by
  have hder : HasDerivAt (fun z ↦ Ic / (π * (a1 + k * z) ^ 2)) _ z :=
    (hasDerivAt_const _ Ic).fun_div (((((hasDerivAt_id' _).const_mul k).const_add a1).fun_pow 2).const_mul π) (by positivity)
  rw [hder.deriv]
  field_simp
  ring

/-- Off the axis, the trial current density satisfies (1/r)·∂(r·G_r)/∂r = −∂G_z/∂z, the condition of zero divergence in cylindrical coordinates. -/
theorem trial_current_is_divergence_free (z r a1 k Ic : ℝ) (hz : 0 < z) (hr : 0 < r) (ha1 : 0 < a1) (hk : 0 < k) (hIc : 0 < Ic) :
    deriv (fun r ↦ r * k * Ic * r / (π * (a1 + k * z) ^ 3)) r / r = -deriv (fun z ↦ Ic / (π * (a1 + k * z) ^ 2)) z := by
  have hder1 : HasDerivAt (fun r ↦ r * k * Ic * r / (π * (a1 + k * z) ^ 3)) _ r :=
    ((((hasDerivAt_id' _).mul_const k).mul_const Ic).fun_mul (hasDerivAt_id' _)).div_const (π * (a1 + k * z) ^ 3)
  have hder2 : HasDerivAt (fun z ↦ Ic / (π * (a1 + k * z) ^ 2)) _ z :=
    (hasDerivAt_const _ Ic).fun_div (((((hasDerivAt_id' _).const_mul k).const_add a1).fun_pow 2).const_mul π) (by positivity)
  rw [hder1.deriv, hder2.deriv]
  field_simp
  ring

/-- At the wall r = a, the trial current density satisfies G_r = (da/dz)·G_z, so it runs along the wall. -/
theorem trial_current_is_tangent_to_wall (z a1 k Ic : ℝ) (hz : 0 < z) (ha1 : 0 < a1) (hk : 0 < k) (hIc : 0 < Ic) :
    k * Ic * (a1 + k * z) / (π * (a1 + k * z) ^ 3) = deriv (fun z ↦ a1 + k * z) z * Ic / (π * (a1 + k * z) ^ 2) := by
  have hder : HasDerivAt (fun z ↦ a1 + k * z) _ z :=
    ((hasDerivAt_id' _).const_mul k).const_add a1
  rw [hder.deriv]
  field_simp

/-- The azimuthal component of the curl of the trial current density, ∂G_r/∂z − ∂G_z/∂r with the second term entered as 0, equals −3·k²·Ic·r/(π·a⁴). -/
theorem trial_current_azimuthal_curl (z r a1 k Ic : ℝ) (hz : 0 < z) (hr : 0 < r) (ha1 : 0 < a1) (hk : 0 < k) (hIc : 0 < Ic) :
    deriv (fun z ↦ k * Ic * r / (π * (a1 + k * z) ^ 3)) z - 0 = (-3) * k ^ 2 * Ic * r / (π * (a1 + k * z) ^ 4) := by
  have hder : HasDerivAt (fun z ↦ k * Ic * r / (π * (a1 + k * z) ^ 3)) _ z :=
    (hasDerivAt_const _ (k * Ic * r)).fun_div (((((hasDerivAt_id' _).const_mul k).const_add a1).fun_pow 3).const_mul π) (by positivity)
  rw [hder.deriv]
  field_simp
  ring

/-- The square of the arithmetic mean of the end radii equals a1·a2, the square of their geometric mean, plus (a2 − a1)²/4. -/
theorem mean_radius_squared_excess (a1 a2 : ℝ) (ha1 : 0 < a1) (ha2 : 0 < a2) :
    ((a1 + a2) / 2) ^ 2 = a1 * a2 + (a2 - a1) ^ 2 / 4 := by
  ring

/-- The squared radius (a1² + a1·a2 + a2²)/3 of the cylinder with the cone's length and volume equals a1·a2 plus (a2 − a1)²/3. -/
theorem equal_volume_radius_squared_excess (a1 a2 : ℝ) (ha1 : 0 < a1) (ha2 : 0 < a2) :
    (a1 ^ 2 + a1 * a2 + a2 ^ 2) / 3 = a1 * a2 + (a2 - a1) ^ 2 / 3 := by
  ring

/-- The ratio a1·a2/((a1 + a2)/2)², which is the resistance of the cylinder of arithmetic mean radius divided by R₀, equals 1 − ((a2 − a1)/(a2 + a1))². -/
theorem mean_radius_cylinder_resistance_ratio (a1 a2 : ℝ) (ha1 : 0 < a1) (ha2 : 0 < a2) :
    a1 * a2 / ((a1 + a2) / 2) ^ 2 = 1 - ((a2 - a1) / (a2 + a1)) ^ 2 := by
  field_simp
  ring

/-- The summed resistance of two cylinders of radii a1 and a2, each of length L/2, minus the cone's slice-model resistance R₀ equals (rho·L/(2π))·(1/a1 − 1/a2)². -/
theorem two_cylinders_in_series_resistance_excess (a1 a2 L rho : ℝ) (ha1 : 0 < a1) (ha2 : 0 < a2) (hL : 0 < L) (hrho : 0 < rho) :
    rho * L / (2 * π) * (1 / a1 ^ 2 + 1 / a2 ^ 2) - rho * L / (π * a1 * a2) = rho * L / (2 * π) * (1 / a1 - 1 / a2) ^ 2 := by
  ring

/-- At z = L·a1/(a1 + a2), the fraction a2·z/(L·a) of the voltage dropped in the slice model equals 1/2. -/
theorem slice_model_half_voltage_position (a1 a2 L : ℝ) (ha1 : 0 < a1) (ha2 : 0 < a2) (hL : 0 < L)
    (hne : L * (a1 + (a2 - a1) * (L * a1 / (a1 + a2)) / L) ≠ 0) :
    a2 * (L * a1 / (a1 + a2)) / (L * (a1 + (a2 - a1) * (L * a1 / (a1 + a2)) / L)) = 1 / 2 := by
  grind

/-- At fixed a2, L and rho, the derivative of the slice-model resistance R₀ with respect to the end radius a1 equals −R₀/a1. -/
theorem slice_resistance_derivative_in_end_radius (a1 a2 L rho : ℝ) (ha1 : 0 < a1) (ha2 : 0 < a2) (hL : 0 < L) (hrho : 0 < rho) :
    deriv (fun a1 ↦ rho * L / (π * a1 * a2)) a1 = (-rho) * L / (π * a1 * a2) / a1 := by
  have hder : HasDerivAt (fun a1 ↦ rho * L / (π * a1 * a2)) _ a1 :=
    (hasDerivAt_const _ (rho * L)).fun_div (((hasDerivAt_id' _).const_mul π).mul_const a2) (by positivity)
  rw [hder.deriv]
  field_simp
  ring

end ResistanceOfAConicalThroughSilicon
